import Mathlib

/-!
# Time-step error of an Euler walk with quantum drift for the harmonic oscillator

A harmonic oscillator of frequency ω (ħ = 1, mass-weighted coordinate q) has the trial function Ψ ∝ exp(−γq²/2) and local energy E_L = γ/2 + ½(ω² − γ²)q². The continuous walk dq = −γq dt + dW has the stationary density Ψ², with mean zero and variance σ² = 1/(2γ).

The Euler rule with time step Δt, 0 < γΔt < 1 and no acceptance step replaces q by (1 − γΔt)q + √Δt ξ, with independent standard normal ξ. Each step multiplies the variance by (1 − γΔt)² and adds Δt, so the stationary variance is s² = Δt/[1 − (1 − γΔt)²]. The theorems are algebraic identities that take these expressions as given.

In them, gm is γ, w is ω, and a is the dimensionless product γΔt. Thus a/gm is Δt and 1/(2·gm) is σ².
-/

open Real

namespace TimeStepErrorOfAnEuler

/-- The stationary variance of the Euler walk, s² = Δt/[1 − (1 − γΔt)²], equals σ²/(1 − γΔt/2), where σ² = 1/(2γ) is the stationary variance of the continuous walk. -/
theorem euler_stationary_variance_eq_continuous_variance_div (gm a : ℝ) (hgm : 0 < gm) (ha : 0 < a) (hne : 1 - (1 - a) ^ 2 ≠ 0) (hne1 : 1 - a / 2 ≠ 0) :
    a / gm / (1 - (1 - a) ^ 2) = 1 / (2 * gm) / (1 - a / 2) := by
  grind

/-- The shift ½(ω² − γ²)(s² − σ²) of the mean local energy caused by the finite time step equals (ω² − γ²)Δt/[4(2 − γΔt)]. -/
theorem euler_mean_local_energy_shift_closed_form (gm w a : ℝ) (hgm : 0 < gm) (hw : 0 < w) (ha : 0 < a) (hne : 1 - (1 - a) ^ 2 ≠ 0)
    (hne1 : 4 * (2 - a) ≠ 0) :
    (w ^ 2 - gm ^ 2) / 2 * (a / gm / (1 - (1 - a) ^ 2) - 1 / (2 * gm)) = (w ^ 2 - gm ^ 2) * (a / gm) / (4 * (2 - a)) := by
  grind

end TimeStepErrorOfAnEuler
